import Mathlib

/-!
# Flux and size fluctuations of self-interstitial clusters

Dissolving {311} defects are modelled as clusters of self-interstitials. A cluster captures single interstitials at rate b and emits them at rate a; both rates are positive and independent of size, and n is the number of interstitials in a cluster.

In the Fokker–Planck description, size is continuous and the flux towards larger sizes is (b − a)·f − ((a + b)/2)·f′, where f is the cluster concentration and f′ its derivative with respect to size. Concentration and flux are both divided by the fixed concentration at a reference size. Clusters are removed on arrival at m atoms above that size, so f is 1 at the reference size and 0 at the removal size. The number of atoms above the reference size is k, ff is the value of f at k, and sp = 2(b − a)/(b + a) is the logarithmic slope f′/f at zero flux. The rates a and b differ in the flux calculation.
-/

open Real

namespace FluxAndSizeFluctuationsOfSelf

/-- For the profile (exp(sp·k) − exp(sp·m))/(1 − exp(sp·m)), the Fokker–Planck flux at k is (a − b)·exp(sp·m)/(1 − exp(sp·m)), which does not depend on k. -/
theorem fokker_planck_flux_of_steady_profile (a b k m sp ff : ℝ) (ha : 0 < a) (hb : 0 < b) (hk : 0 < k) (hm : 0 < m)
    (hne : 1 - exp (sp * m) ≠ 0) (hne1 : 1 - exp (2 * (b - a) / (b + a) * m) ≠ 0)
    (esp : sp = 2 * (b - a) / (b + a))
    (eff : ff = (exp (sp * k) - exp (sp * m)) / (1 - exp (sp * m))) :
    (b - a) * ff - (a + b) / 2 * deriv (fun k ↦ (exp (2 * (b - a) / (b + a) * k) - exp (2 * (b - a) / (b + a) * m)) / (1 - exp (2 * (b - a) / (b + a) * m))) k = (a - b) * exp (sp * m) / (1 - exp (sp * m)) := by
  subst eff esp
  have hder : HasDerivAt (fun k ↦ (exp (2 * (b - a) / (b + a) * k) - exp (2 * (b - a) / (b + a) * m)) / (1 - exp (2 * (b - a) / (b + a) * m))) _ k :=
    (((hasDerivAt_id' _).const_mul (2 * (b - a) / (b + a))).exp.sub_const (exp (2 * (b - a) / (b + a) * m))).div_const (1 - exp (2 * (b - a) / (b + a) * m))
  rw [hder.deriv]
  field_simp
  ring

/-- The changes of n² on capture and on emission of one interstitial, weighted with the rates b and a, add up to 2(b − a)·n + a + b. -/
theorem mean_rate_of_change_of_squared_size (a b n : ℝ) (ha : 0 < a) (hb : 0 < b) (hn : 0 < n) :
    b * ((n + 1) ^ 2 - n ^ 2) + a * ((n - 1) ^ 2 - n ^ 2) = 2 * (b - a) * n + a + b := by
  ring

end FluxAndSizeFluctuationsOfSelf
